import Mathlib

/-!
# Bounds on the delay change of a floating-body inverter

The n-channel transistor of a silicon-on-insulator inverter drives a falling output edge. Its floating body has a different voltage at a later switching event than at the first, which shifts the threshold voltage V_T at fixed supply V_DD. The delay is t = K·V_DD/(V_DD − V_T)^a, where K and the exponent a are positive and do not depend on the body voltage.

The symbol x is the change of the overdrive V_DD − V_T from the first event to the later one, divided by its value at the first event. Here x > 0, so the later overdrive is the larger one.

To first order in x, the fractional change of delay (t₂ − t₁)/t₁ is −a·x, the linear value. For a ≥ 1, Bernoulli's inequality gives it the lower bound −a·x/(1 + x) and the upper bound −a·x/(1 + a·x). These bounds are taken as given.
-/

open Real

namespace BoundsOnTheDelayChangeOf

/-- The ratio of the first overdrive to the later one, 1/(1 + x), equals one minus x/(1 + x). -/
theorem overdrive_ratio_eq_one_sub (x : ℝ) (hx : 0 < x) :
    1 / (1 + x) = 1 - x / (1 + x) := by
  field_simp
  ring

/-- The lower bound on the fractional change of delay minus the linear value −a·x equals a·x²/(1 + x). -/
theorem lower_bound_sub_linear_delay_change (a x : ℝ) (ha : 0 < a) (hx : 0 < x) :
    a * x - a * x / (1 + x) = a * x ^ 2 / (1 + x) := by
  field_simp
  ring

/-- The upper bound on the fractional change of delay minus the linear value −a·x equals a²·x²/(1 + a·x). -/
theorem upper_bound_sub_linear_delay_change (a x : ℝ) (ha : 0 < a) (hx : 0 < x) :
    a * x - a * x / (1 + a * x) = a ^ 2 * x ^ 2 / (1 + a * x) := by
  field_simp
  ring

end BoundsOnTheDelayChangeOf
